import Mathlib

/-!
# Polar rotor in a strong static field: pendular energy and orientation

A rigid linear molecule with rotational constant B and dipole μ at angle θ to a static field F has Hamiltonian H/B = L² − w·cosθ, where w = μF/B. The reduced energy ε = E/B gives the orientation ⟨cosθ⟩ = −dε/dw (Hellmann–Feynman). M is the magnitude of the angular momentum projection on the field, n counts nodes in θ, and k = 2n+M+1.

At large w the rotor becomes a two-dimensional oscillator in the scaled angle ξ = θ·(w/2)^(1/4), with levels −w+k√(2w) and leading perturbation V₀ = (M²−1)/3 − ξ⁴/12. The variable x denotes √(2w), the oscillator quantum in units of B.

These matrix elements are taken as given: ξ² has diagonal elements k and elements −√(n(n+M)) between n−1 and n; ξ⁴ connects the ground state to n = 1 and 2 with elements −4 and 2, across gaps 2x and 4x.
-/

open Real

namespace PolarRotorInAStrongStatic

/-- For positive n and M, the squared matrix elements of ξ² from level n to itself and its two neighbours, whose sum gives ⟨ξ⁴⟩, add up to (3k² − M² + 1)/2, with k = 2n + M + 1. -/
theorem sum_of_squared_matrix_elements_for_quartic_moment (M n : ℝ) (hM : 0 < M) (hn : 0 < n) :
    (2 * n + M + 1) ^ 2 + n * (n + M) + (n + 1) * (n + M + 1) = (3 * (2 * n + M + 1) ^ 2 - M ^ 2 + 1) / 2 := by
  ring

/-- For positive k and M, the first-order shift ⟨V₀⟩ = (M² − 1)/3 − ⟨ξ⁴⟩/12, with ⟨ξ⁴⟩ = (3k² − M² + 1)/2 inserted, equals (3M² − 3 − k²)/8. -/
theorem constant_term_of_pendular_energy (k M : ℝ) (hk : 0 < k) (hM : 0 < M) :
    (M ^ 2 - 1) / 3 - (3 * k ^ 2 - M ^ 2 + 1) / 24 = (3 * M ^ 2 - 3 - k ^ 2) / 8 := by
  ring

/-- The second-order contributions of −ξ⁴/12 to the reduced ground-state energy, with squared ξ⁴ elements 16 and 4 across the gaps 2x and 4x, sum to −1/(16x). -/
theorem ground_state_second_order_shift (x : ℝ) (hx : 0 < x) :
    (-(16 / (2 * x) + 4 / (4 * x))) / 144 = (-1) / (16 * x) := by
  ring

/-- For positive w, k and M, minus the derivative with respect to w of the truncated pendular energy −w + k√(2w) + (3M² − 3 − k²)/8 is the orientation 1 − k/√(2w). -/
theorem orientation_from_truncated_pendular_energy (w k M : ℝ) (hw : 0 < w) (hk : 0 < k) (hM : 0 < M) :
    -deriv (fun w ↦ (-w) + k * √(2 * w) + (3 * M ^ 2 - 3 - k ^ 2) / 8) w = 1 - k / √(2 * w) := by
  have hder : HasDerivAt (fun w ↦ (-w) + k * √(2 * w) + (3 * M ^ 2 - 3 - k ^ 2) / 8) _ w :=
    ((hasDerivAt_id' _).fun_neg.fun_add ((((hasDerivAt_id' _).const_mul 2).sqrt (by positivity)).const_mul k)).add_const ((3 * M ^ 2 - 3 - k ^ 2) / 8)
  rw [hder.deriv]
  ring

/-- For positive w, minus the derivative with respect to w of the truncated ground-state energy −w + √(2w) − 1/2 − 1/(16√(2w)) is the orientation 1 − 1/√(2w) − 1/(16(√(2w))³). -/
theorem ground_state_orientation_from_truncated_energy (w : ℝ) (hw : 0 < w) :
    -deriv (fun w ↦ (-w) + √(2 * w) - 1 / 2 - 1 / (16 * √(2 * w))) w = 1 - 1 / √(2 * w) - 1 / (16 * (√(2 * w)) ^ 3) := by
  have hder : HasDerivAt (fun w ↦ (-w) + √(2 * w) - 1 / 2 - 1 / (16 * √(2 * w))) _ w :=
    (((hasDerivAt_id' _).fun_neg.fun_add (((hasDerivAt_id' _).const_mul 2).sqrt (by positivity))).sub_const (1 / 2)).fun_sub ((hasDerivAt_const _ 1).fun_div ((((hasDerivAt_id' _).const_mul 2).sqrt (by positivity)).const_mul 16) (by positivity))
  rw [hder.deriv]
  ring

end PolarRotorInAStrongStatic
